import Mathlib

/-!
# Methane and hydrogen balances of a purged hydrogen loop

A loop that consumes hydrogen is fed with make-up gas made of hydrogen and methane. The loop gas is uniform, and the purge has its composition. Methane is neither formed nor consumed and leaves through the purge alone.

x is the mole fraction of methane in the loop gas and xf that in the make-up. Cn is the net hydrogen consumption and Pu the purge flow, both in moles per unit time. At steady state, U = (x − xf)/(x(1 − xf)) is the hydrogen consumed divided by the hydrogen supplied, the purge carries away hydrogen at the rate Cn·xf·(1 − x)/(x − xf), and it emits methane at the rate Cn·x·xf/(x − xf).

For the start-up, the loop holds a fixed amount Nn of gas (in moles) and is filled with make-up gas at time t = 0. Cn and Pu are constant, and xt is the methane fraction of the loop gas at time t.
-/

open Real

namespace MethaneAndHydrogenBalancesOfA

/-- The derivative of the consumed fraction U of the supplied hydrogen with respect to the loop's methane fraction x, at fixed make-up fraction xf, is xf/(x²(1 − xf)). -/
theorem deriv_hydrogen_utilization_wrt_loop_fraction (x xf : ℝ) (hx : 0 < x) (hxf : 0 < xf) (hne : x * (1 - xf) ≠ 0)
    (hne1 : x ^ 2 * (1 - xf) ≠ 0) :
    deriv (fun x ↦ (x - xf) / (x * (1 - xf))) x = xf / (x ^ 2 * (1 - xf)) := by
  have hder : HasDerivAt (fun x ↦ (x - xf) / (x * (1 - xf))) _ x :=
    ((hasDerivAt_id' _).sub_const xf).fun_div ((hasDerivAt_id' _).mul_const (1 - xf)) hne
  rw [hder.deriv]
  field_simp
  ring

/-- The purged fraction of the supplied hydrogen, 1 − U, equals the methane-to-hydrogen ratio of the make-up divided by that of the loop gas. -/
theorem purged_hydrogen_fraction_eq_ratio_of_methane_hydrogen_ratios (x xf U : ℝ) (hx : 0 < x) (hxf : 0 < xf) (hne : x * (1 - xf) ≠ 0)
    (hne1 : x / (1 - x) ≠ 0) (hne2 : 1 - xf ≠ 0) (hne3 : 1 - x ≠ 0)
    (eU : U = (x - xf) / (x * (1 - xf))) :
    1 - U = xf / (1 - xf) / (x / (1 - x)) := by
  subst eU
  field_simp
  ring

/-- The derivative of the hydrogen loss through the purge with respect to the loop's methane fraction x, at fixed consumption and make-up fraction, is −Cn·xf·(1 − xf)/(x − xf)². -/
theorem deriv_hydrogen_loss_wrt_loop_fraction (x xf Cn : ℝ) (hx : 0 < x) (hxf : 0 < xf) (hCn : 0 < Cn) (hne : x - xf ≠ 0)
    (hne1 : (x - xf) ^ 2 ≠ 0) :
    deriv (fun x ↦ Cn * xf * (1 - x) / (x - xf)) x = (-Cn) * xf * (1 - xf) / (x - xf) ^ 2 := by
  have hder : HasDerivAt (fun x ↦ Cn * xf * (1 - x) / (x - xf)) _ x :=
    (((hasDerivAt_id' _).const_sub 1).const_mul (Cn * xf)).fun_div ((hasDerivAt_id' _).sub_const xf) hne
  rw [hder.deriv]
  ring

/-- The derivative of the methane emission with respect to the loop's methane fraction x, at fixed consumption and make-up fraction, is −Cn·xf²/(x − xf)². -/
theorem deriv_methane_emission_wrt_loop_fraction (x xf Cn : ℝ) (hx : 0 < x) (hxf : 0 < xf) (hCn : 0 < Cn) (hne : x - xf ≠ 0)
    (hne1 : (x - xf) ^ 2 ≠ 0) :
    deriv (fun x ↦ Cn * x * xf / (x - xf)) x = (-Cn) * xf ^ 2 / (x - xf) ^ 2 := by
  have hder : HasDerivAt (fun x ↦ Cn * x * xf / (x - xf)) _ x :=
    (((hasDerivAt_id' _).const_mul Cn).mul_const xf).fun_div ((hasDerivAt_id' _).sub_const xf) hne
  rw [hder.deriv]
  ring

/-- The derivative of the methane emission with respect to the make-up's methane fraction xf, at fixed consumption and loop fraction, is Cn·x²/(x − xf)². -/
theorem deriv_methane_emission_wrt_makeup_fraction (x xf Cn : ℝ) (hx : 0 < x) (hxf : 0 < xf) (hCn : 0 < Cn) (hne : x - xf ≠ 0)
    (hne1 : (x - xf) ^ 2 ≠ 0) :
    deriv (fun xf ↦ Cn * x * xf / (x - xf)) xf = Cn * x ^ 2 / (x - xf) ^ 2 := by
  have hder : HasDerivAt (fun xf ↦ Cn * x * xf / (x - xf)) _ xf :=
    ((hasDerivAt_id' _).const_mul (Cn * x)).fun_div ((hasDerivAt_id' _).const_sub x) hne
  rw [hder.deriv]
  ring

/-- The derivative of the consumed fraction U of the supplied hydrogen with respect to the make-up's methane fraction xf, at fixed loop fraction x, is −(1 − x)/(x(1 − xf)²). -/
theorem deriv_hydrogen_utilization_wrt_makeup_fraction (x xf : ℝ) (hx : 0 < x) (hxf : 0 < xf) (hne : x * (1 - xf) ≠ 0)
    (hne1 : x * (1 - xf) ^ 2 ≠ 0) :
    deriv (fun xf ↦ (x - xf) / (x * (1 - xf))) xf = (-(1 - x)) / (x * (1 - xf) ^ 2) := by
  have hder : HasDerivAt (fun xf ↦ (x - xf) / (x * (1 - xf))) _ xf :=
    ((hasDerivAt_id' _).const_sub x).fun_div (((hasDerivAt_id' _).const_sub 1).const_mul x) hne
  rw [hder.deriv]
  field_simp
  ring

/-- The methane fraction xt = xf + (Cn·xf/Pu)(1 − exp(−Pu·t/Nn)) satisfies the methane balance of the loop: Nn times its time derivative equals the methane inflow (Cn + Pu)·xf minus the methane outflow Pu·xt. -/
theorem startup_methane_fraction_satisfies_balance (xf Cn Pu Nn t xt : ℝ) (hxf : 0 < xf) (hCn : 0 < Cn) (hPu : 0 < Pu) (hNn : 0 < Nn)
    (ht : 0 < t) (ext : xt = xf + Cn * xf / Pu * (1 - exp ((-Pu) * t / Nn))) :
    Nn * deriv (fun t ↦ xf + Cn * xf / Pu * (1 - exp ((-Pu) * t / Nn))) t = (Cn + Pu) * xf - Pu * xt := by
  subst ext
  have hder : HasDerivAt (fun t ↦ xf + Cn * xf / Pu * (1 - exp ((-Pu) * t / Nn))) _ t :=
    (((((hasDerivAt_id' _).const_mul (-Pu)).div_const Nn).exp.const_sub 1).const_mul (Cn * xf / Pu)).const_add xf
  rw [hder.deriv]
  field_simp
  ring

/-- At t = 0, the start-up formula for the loop's methane fraction gives the make-up fraction xf. -/
theorem startup_methane_fraction_at_time_zero (xf Cn Pu Nn : ℝ) (hxf : 0 < xf) (hCn : 0 < Cn) (hPu : 0 < Pu) (hNn : 0 < Nn) :
    xf + Cn * xf / Pu * (1 - exp ((-Pu) * 0 / Nn)) = xf := by
  norm_num

end MethaneAndHydrogenBalancesOfA
